import Mathlib

/-!
# Frequency shift of a cantilever coated on one face

A rectangular Euler–Bernoulli cantilever (thickness t, Young's modulus E, density ρ) carries a uniform layer (t_l, E_l, ρ_l) on one face and vibrates normal to it. Assumed are perfect bonding, linear elasticity with uniaxial stress, and no residual stress or damping.

The symbols are the thickness ratio x = t_l/t, the modulus ratio m = E_l/E and the density ratio r = ρ_l/ρ. The coated-to-bare ratio of bending stiffness is g = 1 + m·x³ + 3m·x(1 + x)²/(1 + m·x), and that of mass per length is 1 + r·x. The coated-to-bare frequency ratio is F = √(g/(1 + r·x)), and Fsq is F². These expressions are taken as given. The symbol rnull is the density ratio at which added mass and added stiffness cancel. Each derivative holds the other ratios fixed.
-/

open Real

namespace FrequencyShiftOfACantileverCoated

/-- The derivative of the stiffness ratio g with respect to the thickness ratio x is 3m at x = 0. -/
theorem stiffness_ratio_slope_at_zero_thickness (m : ℝ) (hm : 0 < m) (hne : 1 + m * 0 ≠ 0) :
    deriv (fun x ↦ 1 + m * x ^ 3 + 3 * m * x * (1 + x) ^ 2 / (1 + m * x)) 0 = 3 * m := by
  have hder : HasDerivAt (fun x ↦ 1 + m * x ^ 3 + 3 * m * x * (1 + x) ^ 2 / (1 + m * x)) _ 0 :=
    ((((hasDerivAt_id' _).fun_pow 3).const_mul m).const_add 1).fun_add ((((hasDerivAt_id' _).const_mul (3 * m)).fun_mul (((hasDerivAt_id' _).const_add 1).fun_pow 2)).fun_div (((hasDerivAt_id' _).const_mul m).const_add 1) (by positivity))
  rw [hder.deriv]
  ring

/-- The derivative of the frequency ratio F with respect to the thickness ratio x is (3m − r)/2 at x = 0. -/
theorem frequency_ratio_slope_at_zero_thickness (m r : ℝ) (hm : 0 < m) (hr : 0 < r) (hne : 1 + r * 0 ≠ 0) (hne1 : 1 + m * 0 ≠ 0) :
    deriv (fun x ↦ √((1 + m * x ^ 3 + 3 * m * x * (1 + x) ^ 2 / (1 + m * x)) / (1 + r * x))) 0 = (3 * m - r) / 2 := by
  have hder : HasDerivAt (fun x ↦ √((1 + m * x ^ 3 + 3 * m * x * (1 + x) ^ 2 / (1 + m * x)) / (1 + r * x))) _ 0 :=
    ((((((hasDerivAt_id' _).fun_pow 3).const_mul m).const_add 1).fun_add ((((hasDerivAt_id' _).const_mul (3 * m)).fun_mul (((hasDerivAt_id' _).const_add 1).fun_pow 2)).fun_div (((hasDerivAt_id' _).const_mul m).const_add 1) (by positivity))).fun_div (((hasDerivAt_id' _).const_mul r).const_add 1) (by positivity)).sqrt (by positivity)
  rw [hder.deriv]
  norm_num

/-- For positive x, m and r, the squared frequency ratio equals x²·m/r times the same expression with beam and layer exchanged: F²(x, m, r) = x²·(m/r)·F²(1/x, 1/m, 1/r). -/
theorem squared_frequency_ratio_under_material_exchange (x m r g Fsq : ℝ) (hx : 0 < x) (hm : 0 < m) (hr : 0 < r)
    (eg : g = 1 + m * x ^ 3 + 3 * m * x * (1 + x) ^ 2 / (1 + m * x))
    (eFsq : Fsq = g / (1 + r * x)) :
    Fsq = x ^ 2 * (m / r) * (1 + 1 / (m * x ^ 3) + 3 * (1 + 1 / x) ^ 2 / (m * x * (1 + 1 / (m * x)))) / (1 + 1 / (r * x)) := by
  subst eFsq eg
  field_simp
  ring

/-- The derivative of the stiffness ratio g with respect to the modulus ratio m is 3x + 6x² + 4x³ at m = 0. -/
theorem stiffness_ratio_slope_at_zero_layer_modulus (x : ℝ) (hx : 0 < x) (hne : 1 + 0 * x ≠ 0) :
    deriv (fun m ↦ 1 + m * x ^ 3 + 3 * m * x * (1 + x) ^ 2 / (1 + m * x)) 0 = 3 * x + 6 * x ^ 2 + 4 * x ^ 3 := by
  have hder : HasDerivAt (fun m ↦ 1 + m * x ^ 3 + 3 * m * x * (1 + x) ^ 2 / (1 + m * x)) _ 0 :=
    (((hasDerivAt_id' _).mul_const (x ^ 3)).const_add 1).fun_add (((((hasDerivAt_id' _).const_mul 3).mul_const x).mul_const ((1 + x) ^ 2)).fun_div (((hasDerivAt_id' _).mul_const x).const_add 1) (by positivity))
  rw [hder.deriv]
  ring

/-- The derivative of the frequency ratio F with respect to the density ratio r is −x·√g/2 at r = 0. -/
theorem frequency_ratio_slope_at_zero_layer_density (x m g : ℝ) (hx : 0 < x) (hm : 0 < m) (hne : 1 + 0 * x ≠ 0)
    (eg : g = 1 + m * x ^ 3 + 3 * m * x * (1 + x) ^ 2 / (1 + m * x)) :
    deriv (fun r ↦ √((1 + m * x ^ 3 + 3 * m * x * (1 + x) ^ 2 / (1 + m * x)) / (1 + r * x))) 0 = (-√g) * x / 2 := by
  subst eg
  have hder : HasDerivAt (fun r ↦ √((1 + m * x ^ 3 + 3 * m * x * (1 + x) ^ 2 / (1 + m * x)) / (1 + r * x))) _ 0 :=
    ((hasDerivAt_const _ (1 + m * x ^ 3 + 3 * m * x * (1 + x) ^ 2 / (1 + m * x))).fun_div (((hasDerivAt_id' _).mul_const x).const_add 1) (by positivity)).sqrt (by positivity)
  rw [hder.deriv]
  grind

/-- At the density ratio rnull = m·x² + 3m(1 + x)²/(1 + m·x), the squared frequency ratio equals 1, so the layer leaves the frequency unchanged. -/
theorem squared_frequency_ratio_eq_one_at_cancelling_density (x m g rnull : ℝ) (hx : 0 < x) (hm : 0 < m)
    (eg : g = 1 + m * x ^ 3 + 3 * m * x * (1 + x) ^ 2 / (1 + m * x))
    (ernull : rnull = m * x ^ 2 + 3 * m * (1 + x) ^ 2 / (1 + m * x)) :
    g / (1 + rnull * x) = 1 := by
  subst ernull eg
  field_simp
  ring

/-- For positive x and m, the second term of the cancelling density ratio, 3m(1 + x)²/(1 + m·x), has the derivative 3m(1 + x)(2 − m + m·x)/(1 + m·x)² with respect to x. -/
theorem cancelling_density_second_term_derivative (x m : ℝ) (hx : 0 < x) (hm : 0 < m) :
    deriv (fun x ↦ 3 * m * (1 + x) ^ 2 / (1 + m * x)) x = 3 * m * (1 + x) * (2 - m + m * x) / (1 + m * x) ^ 2 := by
  have hder : HasDerivAt (fun x ↦ 3 * m * (1 + x) ^ 2 / (1 + m * x)) _ x :=
    ((((hasDerivAt_id' _).const_add 1).fun_pow 2).const_mul (3 * m)).fun_div (((hasDerivAt_id' _).const_mul m).const_add 1) (by positivity)
  rw [hder.deriv]
  ring

/-- The expression for the cancelling density ratio takes the value 3m at x = 0. -/
theorem cancelling_density_at_zero_thickness (m : ℝ) (hm : 0 < m) (hne : 1 + m * 0 ≠ 0) :
    m * 0 ^ 2 + 3 * m * (1 + 0) ^ 2 / (1 + m * 0) = 3 * m := by
  ring

end FrequencyShiftOfACantileverCoated
